import Mathlib

/-!
# Whisker growth from a compressed film: the correction for side-wall energy

A bonded film disc (radius b, thickness hs) with initial equibiaxial compressive strain ep feeds atoms into a cylindrical whisker of fixed radius a, length Ls and side-wall energy gs per area. The film is linearly elastic, with traction-free top and cubic grains (elastic constants c11, c12; cube axis normal); Ms or Msym is its biaxial modulus. At compressive strain es, its stress is Ms·es and its energy density Ms·es². To first order, atom conservation gives es = ep − Ls·a²/(2·hs·b²). The free energy is elastic plus wall energy; U0s is the initial elastic energy. L0s is the length at full relief (es = 0), ss = Ls/L0s, and L1s is the wall-corrected length, where growth stops. The ratio of residual stress 2·gs/a to initial stress Ms·ep is dsym or dl; growth requires dsym < 1, meaning a exceeds the threshold radius atsym.
-/

open Real

namespace WhiskerGrowthFromACompressedFilm

/-- For a cubic crystal with equibiaxial compressive strain es and the normal strain 2·c12·es/c11 of a traction-free face, the elastic energy density is Msym·es², where Msym = c11 + c12 − 2·c12²/c11. -/
theorem elastic_energy_density_eq_biaxial_modulus_mul_strain_sq (c11 c12 es Msym : ℝ) (hc11 : 0 < c11) (hc12 : 0 < c12) (hes : 0 < es)
    (eMsym : Msym = c11 + c12 - 2 * c12 ^ 2 / c11) :
    c11 * (2 * es ^ 2 + (2 * c12 * es / c11) ^ 2) / 2 + c12 * (es ^ 2 - 2 * es * (2 * c12 * es / c11)) = Msym * es ^ 2 := by
  subst eMsym
  field_simp
  ring

/-- At the corrected length L1s, the derivative of the disc's elastic energy with respect to whisker length is −2π·a·gs, the negative of the wall energy per unit length. -/
theorem elastic_energy_slope_at_corrected_length (a b hs Ms gs ep L1s : ℝ) (ha : 0 < a) (hb : 0 < b) (hhs : 0 < hs) (hMs : 0 < Ms)
    (hgs : 0 < gs) (hep : 0 < ep)
    (eL1s : L1s = 2 * hs * (b / a) ^ 2 * (ep - 2 * gs / (Ms * a))) :
    deriv (fun Ls ↦ π * b ^ 2 * hs * Ms * (ep - Ls * a ^ 2 / (2 * hs * b ^ 2)) ^ 2) L1s = (-2) * π * a * gs := by
  subst eL1s
  have hder : HasDerivAt (fun Ls ↦ π * b ^ 2 * hs * Ms * (ep - Ls * a ^ 2 / (2 * hs * b ^ 2)) ^ 2) _ (2 * hs * (b / a) ^ 2 * (ep - 2 * gs / (Ms * a))) :=
    (((((hasDerivAt_id' _).mul_const (a ^ 2)).div_const (2 * hs * b ^ 2)).const_sub ep).fun_pow 2).const_mul (π * b ^ 2 * hs * Ms)
  rw [hder.deriv]
  grind

/-- When the whisker has the corrected length L1s, the compressive stress left in the film is 2·gs/a. -/
theorem residual_stress_at_corrected_length (a b hs Ms gs ep L1s : ℝ) (ha : 0 < a) (hb : 0 < b) (hhs : 0 < hs) (hMs : 0 < Ms)
    (hgs : 0 < gs) (hep : 0 < ep)
    (eL1s : L1s = 2 * hs * (b / a) ^ 2 * (ep - 2 * gs / (Ms * a))) :
    Ms * (ep - L1s * a ^ 2 / (2 * hs * b ^ 2)) = 2 * gs / a := by
  subst eL1s
  field_simp
  ring

/-- For a cylinder lengthened at fixed radius a, the rate of increase of side-wall area divided by that of volume is 2/a. -/
theorem wall_area_per_added_volume_on_lengthening (a Ls : ℝ) (ha : 0 < a) (hLs : 0 < Ls) (hne : deriv (fun Ls ↦ π * a ^ 2 * Ls) Ls ≠ 0) :
    deriv (fun Ls ↦ 2 * π * a * Ls) Ls / deriv (fun Ls ↦ π * a ^ 2 * Ls) Ls = 2 / a := by
  have hder1 : HasDerivAt (fun Ls ↦ 2 * π * a * Ls) _ Ls :=
    (hasDerivAt_id' _).const_mul (2 * π * a)
  have hder2 : HasDerivAt (fun Ls ↦ π * a ^ 2 * Ls) _ Ls :=
    (hasDerivAt_id' _).const_mul (π * a ^ 2)
  rw [hder1.deriv, hder2.deriv]
  field_simp

/-- For a cylinder of radius a widened at fixed length, the rate of increase of side-wall area divided by that of volume is 1/a. -/
theorem wall_area_per_added_volume_on_widening (a Ls : ℝ) (ha : 0 < a) (hLs : 0 < Ls) (hne : deriv (fun a ↦ π * a ^ 2 * Ls) a ≠ 0) :
    deriv (fun a ↦ 2 * π * a * Ls) a / deriv (fun a ↦ π * a ^ 2 * Ls) a = 1 / a := by
  have hder1 : HasDerivAt (fun a ↦ 2 * π * a * Ls) _ a :=
    ((hasDerivAt_id' _).const_mul (2 * π)).mul_const Ls
  have hder2 : HasDerivAt (fun a ↦ π * a ^ 2 * Ls) _ a :=
    (((hasDerivAt_id' _).fun_pow 2).const_mul π).mul_const Ls
  rw [hder1.deriv, hder2.deriv]
  field_simp
  ring

/-- The corrected length is the full-relief length times 1 − dsym, where dsym = 2·gs/(a·Ms·ep). -/
theorem corrected_length_as_fraction_of_full_relief_length (a b hs Ms gs ep L0s L1s dsym : ℝ) (ha : 0 < a) (hb : 0 < b) (hhs : 0 < hs)
    (hMs : 0 < Ms) (hgs : 0 < gs) (hep : 0 < ep) (eL0s : L0s = 2 * ep * hs * (b / a) ^ 2)
    (eL1s : L1s = 2 * hs * (b / a) ^ 2 * (ep - 2 * gs / (Ms * a)))
    (edsym : dsym = 2 * gs / (a * Ms * ep)) :
    L1s = L0s * (1 - dsym) := by
  subst edsym eL1s eL0s
  field_simp

/-- The full-relief length exceeds the corrected length by 4·gs·hs·b²/(Ms·a³), an expression that does not contain the initial strain. -/
theorem length_lost_to_wall_energy (a b hs Ms gs ep L0s L1s : ℝ) (ha : 0 < a) (hb : 0 < b) (hhs : 0 < hs) (hMs : 0 < Ms)
    (hgs : 0 < gs) (hep : 0 < ep) (eL0s : L0s = 2 * ep * hs * (b / a) ^ 2)
    (eL1s : L1s = 2 * hs * (b / a) ^ 2 * (ep - 2 * gs / (Ms * a))) :
    L0s - L1s = 4 * gs * hs * b ^ 2 / (Ms * a ^ 3) := by
  subst eL1s eL0s
  ring

/-- At whisker length ss·L0s, the sum of elastic and wall energy, divided by the initial elastic energy, is (1 − ss)² + 2·dsym·ss. -/
theorem normalized_free_energy_in_relative_length (a b hs Ms gs ss ep L0s U0s dsym : ℝ) (ha : 0 < a) (hb : 0 < b) (hhs : 0 < hs)
    (hMs : 0 < Ms) (hgs : 0 < gs) (hss : 0 < ss) (hep : 0 < ep)
    (eL0s : L0s = 2 * ep * hs * (b / a) ^ 2) (eU0s : U0s = π * b ^ 2 * hs * Ms * ep ^ 2)
    (edsym : dsym = 2 * gs / (a * Ms * ep)) :
    (π * b ^ 2 * hs * Ms * (ep - ss * L0s * a ^ 2 / (2 * hs * b ^ 2)) ^ 2 + 2 * π * a * gs * (ss * L0s)) / U0s = (1 - ss) ^ 2 + 2 * dsym * ss := by
  subst edsym eU0s eL0s
  field_simp

/-- Subtracting from the initial energy the fraction dl² left as strain and the fraction 2·dl·(1 − dl) held by the wall leaves the fraction (1 − dl)². -/
theorem dissipated_fraction_of_stored_energy (dl : ℝ) (hdl : 0 < dl) :
    1 - dl ^ 2 - 2 * dl * (1 - dl) = (1 - dl) ^ 2 := by
  ring

/-- The ratio of the strain factor 1/(1 − ep)² − 1 in the unlinearized full-relief length to the factor 2·ep in the first-order length is (1 − ep/2)/(1 − ep)². -/
theorem ratio_of_unlinearized_to_first_order_full_relief_length (ep : ℝ) (hep : 0 < ep) (hne : (1 - ep) ^ 2 ≠ 0) :
    (1 / (1 - ep) ^ 2 - 1) / (2 * ep) = (1 - ep / 2) / (1 - ep) ^ 2 := by
  grind

/-- For a whisker whose radius is 3/2 of the threshold radius atsym = 2·gs/(Ms·ep), the corrected length is (8/27)·ep·hs·(b/atsym)². -/
theorem corrected_length_at_three_halves_threshold_radius (b hs Ms gs ep atsym : ℝ) (hb : 0 < b) (hhs : 0 < hs) (hMs : 0 < Ms) (hgs : 0 < gs)
    (hep : 0 < ep) (eatsym : atsym = 2 * gs / (Ms * ep)) :
    2 * hs * (b / (3 * atsym / 2)) ^ 2 * (ep - 2 * gs / (Ms * (3 * atsym / 2))) = 8 / 27 * ep * hs * (b / atsym) ^ 2 := by
  subst eatsym
  field_simp
  ring

/-- For a whisker whose radius is 3/2 of the threshold radius, the corrected length equals (2/27)·Ms²·ep³·hs·b²/gs². -/
theorem corrected_length_at_three_halves_threshold_radius_in_film_parameters (b hs Ms gs ep atsym : ℝ) (hb : 0 < b) (hhs : 0 < hs) (hMs : 0 < Ms) (hgs : 0 < gs)
    (hep : 0 < ep) (eatsym : atsym = 2 * gs / (Ms * ep)) :
    2 * hs * (b / (3 * atsym / 2)) ^ 2 * (ep - 2 * gs / (Ms * (3 * atsym / 2))) = 2 / 27 * Ms ^ 2 * ep ^ 3 * hs * b ^ 2 / gs ^ 2 := by
  subst eatsym
  field_simp
  ring

end WhiskerGrowthFromACompressedFilm
